import Mathlib

/-!
# Electron tunnelling between two metals: Fermi functions and densities of states

Electrons tunnel between two normal metals L and R, in lowest order and with their spin conserved. Both metals have Fermi distributions at a common temperature T. An electron has energy y before the event, measured from the Fermi level of its metal, and y + x afterwards, measured from that of the other metal; x is the free-energy gain, and both are in units of kT. DL and DR are the densities of states of the whole electrodes, counted for both spins together. The tunnel conductance is proportional to 4π times the product of the densities per spin, DL/2 and DR/2.

In a model junction each metal is a tight-binding chain of M sites with hopping amplitude −w and band energy −2w cos k, where k is the wave number times the lattice spacing. Allowed values of k are spaced by π/(M + 1).
-/

open Real

namespace ElectronTunnellingBetweenTwoMetalsFermi

/-- For a positive gain x, the derivative of ln[(1 + e^(−y−x))/(1 + e^(−y))] with respect to y is the Fermi function at y minus the Fermi function at y + x. -/
theorem deriv_log_eq_fermi_difference (x y : ℝ) (hx : 0 < x) :
    deriv (fun y ↦ log ((1 + exp ((-y) - x)) / (1 + exp (-y)))) y = 1 / (exp y + 1) - 1 / (exp (y + x) + 1) := by
  have hder : HasDerivAt (fun y ↦ log ((1 + exp ((-y) - x)) / (1 + exp (-y)))) _ y :=
    ((((hasDerivAt_id' _).fun_neg.sub_const x).exp.const_add 1).fun_div ((hasDerivAt_id' _).fun_neg.exp.const_add 1) (by positivity)).log (by positivity)
  rw [hder.deriv]
  simp only [Real.exp_add, Real.exp_sub, Real.exp_neg]
  field_simp
  ring

/-- The factor 4π times the product of the two densities of states per spin equals π times the product of the densities counted for both spins together. -/
theorem conductance_factor_per_spin_eq_both_spins (DL DR : ℝ) (hDL : 0 < DL) (hDR : 0 < DR) :
    4 * π * (DL / 2) * (DR / 2) = π * DL * DR := by
  ring

/-- The squared end-site amplitude 2 sin²k/(M + 1) of a chain state, divided by the level spacing, is sin k/(πw). The level spacing is taken as the derivative of the band energy with respect to k times π/(M + 1), and is assumed to be nonzero. -/
theorem end_site_weight_div_level_spacing (k w M : ℝ) (hk : 0 < k) (hw : 0 < w) (hM : 0 < M)
    (hne : deriv (fun k ↦ (-2) * w * cos k) k * π / (M + 1) ≠ 0) :
    2 * (sin k) ^ 2 / (M + 1) / (deriv (fun k ↦ (-2) * w * cos k) k * π / (M + 1)) = sin k / (π * w) := by
  have hder : HasDerivAt (fun k ↦ (-2) * w * cos k) _ k :=
    (hasDerivAt_id' _).cos.const_mul ((-2) * w)
  rw [hder.deriv]
  field_simp

end ElectronTunnellingBetweenTwoMetalsFermi
